import Mathlib

/-!
# Sensitivity of an interdiffusion coefficient from X-ray satellite decay in a Si–Ge superlattice

A silicon–germanium superlattice of period Ls is annealed. Its composition is assumed to obey the diffusion equation with a constant interdiffusion coefficient D, and X-ray scattering is taken as kinematic, with no contribution from strain. The intensity of the first-order satellite then decays with time t as exp(−ls·t), where ls = 8π²D/Ls² is the decay rate of the intensity (twice that of the amplitude). Hence D = ls·Ls²/(8π²). For the temperature dependence, the Arrhenius form D = Dpre·exp(−Es/(ks·Ts)) is assumed, with constant prefactor Dpre, constant activation energy Es, Boltzmann constant ks and absolute temperature Ts. All these parameters are positive, and log is the natural logarithm. The theorems give derivatives of log D, which are the factors that convert small errors in ls, Ls and Ts into relative errors of D to first order.
-/

open Real

namespace SensitivityOfAnInterdiffusionCoefficientFrom

/-- At fixed period, the logarithm of the interdiffusion coefficient D = ls·Ls²/(8π²) has the derivative 1/ls with respect to the intensity decay rate ls. -/
theorem deriv_log_diffusion_coefficient_wrt_decay_rate (Ls ls : ℝ) (hLs : 0 < Ls) (hls : 0 < ls) :
    deriv (fun ls ↦ log (ls * Ls ^ 2 / (8 * π ^ 2))) ls = 1 / ls := by
  have hder : HasDerivAt (fun ls ↦ log (ls * Ls ^ 2 / (8 * π ^ 2))) _ ls :=
    (((hasDerivAt_id' _).mul_const (Ls ^ 2)).div_const (8 * π ^ 2)).log (by positivity)
  rw [hder.deriv]
  field_simp

/-- At fixed intensity decay rate, the logarithm of the interdiffusion coefficient D = ls·Ls²/(8π²) has the derivative 2/Ls with respect to the superlattice period Ls. -/
theorem deriv_log_diffusion_coefficient_wrt_period (Ls ls : ℝ) (hLs : 0 < Ls) (hls : 0 < ls) :
    deriv (fun Ls ↦ log (ls * Ls ^ 2 / (8 * π ^ 2))) Ls = 2 / Ls := by
  have hder : HasDerivAt (fun Ls ↦ log (ls * Ls ^ 2 / (8 * π ^ 2))) _ Ls :=
    ((((hasDerivAt_id' _).fun_pow 2).const_mul ls).div_const (8 * π ^ 2)).log (by positivity)
  rw [hder.deriv]
  field_simp
  ring

/-- At fixed prefactor and activation energy, the logarithm of the Arrhenius coefficient D = Dpre·exp(−Es/(ks·Ts)) has the derivative Es/(ks·Ts²) with respect to the absolute temperature Ts. -/
theorem deriv_log_arrhenius_coefficient_wrt_temperature (Es Ts ks Dpre : ℝ) (hEs : 0 < Es) (hTs : 0 < Ts) (hks : 0 < ks) (hDpre : 0 < Dpre) :
    deriv (fun Ts ↦ log (Dpre * exp ((-Es) / (ks * Ts)))) Ts = Es / (ks * Ts ^ 2) := by
  have hder : HasDerivAt (fun Ts ↦ log (Dpre * exp ((-Es) / (ks * Ts)))) _ Ts :=
    (((hasDerivAt_const _ (-Es)).fun_div ((hasDerivAt_id' _).const_mul ks) (by positivity)).exp.const_mul Dpre).log (by positivity)
  rw [hder.deriv]
  field_simp
  ring

end SensitivityOfAnInterdiffusionCoefficientFrom
